import Mathlib

/-!
# Peak transmission through a single oxygen-vacancy level

A TiO₂ layer separates a metal from a semiconductor. Noninteracting electrons cross it coherently through a single oxygen-vacancy level at energy E₀. The level is coupled to the metal with width a and to the semiconductor with width b. Both are full widths in energy, positive and independent of energy. The transmission at energy E is taken to be T(E) = a·b / ((E − E₀)² + ((a + b)/2)²). Its value at E = E₀ is the peak transmission. The symbol r = b/a is the ratio of the semiconductor width to the metal width; in terms of r, the peak transmission is 4r/(1 + r)².
-/

open Real

namespace PeakTransmissionThroughASingleOxygen

/-- At zero detuning from the level, the transmission formula gives four times the product of the two widths, divided by the square of their sum. -/
theorem transmission_at_resonance (a b : ℝ) (ha : 0 < a) (hb : 0 < b) (hne : 0 ^ 2 + ((a + b) / 2) ^ 2 ≠ 0) :
    a * b / (0 ^ 2 + ((a + b) / 2) ^ 2) = 4 * a * b / (a + b) ^ 2 := by
  field_simp
  ring

/-- For a positive width ratio r, the derivative of the peak transmission 4r/(1 + r)² with respect to r is 4(1 − r)/(1 + r)³. -/
theorem deriv_peak_transmission_wrt_width_ratio (r : ℝ) (hr : 0 < r) :
    deriv (fun r ↦ 4 * r / (1 + r) ^ 2) r = 4 * (1 - r) / (1 + r) ^ 3 := by
  have hder : HasDerivAt (fun r ↦ 4 * r / (1 + r) ^ 2) _ r :=
    ((hasDerivAt_id' _).const_mul 4).fun_div (((hasDerivAt_id' _).const_add 1).fun_pow 2) (by positivity)
  rw [hder.deriv]
  field_simp
  ring

end PeakTransmissionThroughASingleOxygen
